import Mathlib

/-!
# Cooperative width and photon exchange in a subwavelength square array of atoms

Identical two-level atoms are fixed in vacuum on an infinite square lattice with lattice constant aa, smaller than their resonant wavelength ll. Their transition dipole dd lies along x, in the lattice plane; the line is narrow and damping purely radiative. The resonant wavenumber is k = 2π/ll, cc is the speed of light, eps the vacuum permittivity and hb the reduced Planck constant. An isolated atom decays at the rate Γ = dd²k³/(3π·eps·hb).

A normally incident, x-polarized photon excites the state with equal amplitude on all atoms. In a periodic box of length Lz normal to the lattice, this state emits into two channels, forward and backward. Each has Lz/(2π·cc) modes per unit angular frequency and squared coupling (matrix element divided by hb) v² = dd²·cc·k/(2·eps·hb·aa²·Lz) at resonance. K is the wavenumber of a virtual photon exchanged between two atoms. These expressions are taken as given.
-/

open Real

namespace CooperativeWidthAndPhotonExchangeIn

/-- With k = 2π/ll, the factor 3π/(k·aa)² relating the cooperative width to the single-atom width equals (3/(4π))·(ll/aa)². -/
theorem cooperative_width_factor_in_terms_of_wavelength (aa ll : ℝ) (haa : 0 < aa) (hll : 0 < ll) :
    3 * π / (2 * π / ll * aa) ^ 2 = 3 / (4 * π) * (ll / aa) ^ 2 := by
  field_simp
  ring

/-- The golden-rule expression for emission into the two channels, 2·2π·v²·Lz/(2π·cc), equals 3π/(k·aa)² times the single-atom decay rate Γ. -/
theorem two_channel_golden_rule_rate_eq_factor_mul_single_atom_rate (k dd eps hb aa Lz cc : ℝ) (hk : 0 < k) (hdd : 0 < dd) (heps : 0 < eps) (hhb : 0 < hb)
    (haa : 0 < aa) (hLz : 0 < Lz) (hcc : 0 < cc) :
    2 * 2 * π * (dd ^ 2 * cc * k / (2 * eps * hb * aa ^ 2 * Lz)) * Lz / (2 * π * cc) = 3 * π / (k * aa) ^ 2 * dd ^ 2 * k ^ 3 / (3 * π * eps * hb) := by
  field_simp

/-- For a virtual photon off resonance, K ≠ k, the factors K/(K − k) and K/(K + k) belonging to the two time orders of the exchange add up to 2K²/(K² − k²). -/
theorem sum_of_photon_exchange_factors_over_time_orders (k K : ℝ) (hk : 0 < k) (hK : 0 < K) (hne : K - k ≠ 0) (hne1 : K ^ 2 - k ^ 2 ≠ 0) :
    K / (K - k) + K / (K + k) = 2 * K ^ 2 / (K ^ 2 - k ^ 2) := by
  field_simp
  ring

end CooperativeWidthAndPhotonExchangeIn
